import Mathlib

/-!
# Fourth- and sixth-order cubic harmonics expanded about a fourfold axis

Let x, y, z be Cartesian coordinates along the fourfold axes of a regular octahedron centred at the origin. Write r2 = x² + y² + z² for the squared distance r², Sq = x⁴ + y⁴ + z⁴, Tq = x²y²z², and c4 = x⁴ − 6x²y² + y⁴ = Re(x + iy)⁴. The cubic harmonics f4 = Sq − (3/5)·r2² and f6 = Tq + r2·Sq/22 − (17/462)·r2³ are, up to constant factors, the harmonic polynomials of degrees 4 and 6 invariant under the octahedral group Oₕ; these expressions are taken as definitions. The theorems are algebraic identities rewriting them about the z axis, in terms of p₄₀ = 35z⁴ − 30z²·r2 + 3·r2², p₄₄ = c4, p₆₀ = 231z⁶ − 315z⁴·r2 + 105z²·r2² − 5·r2³ and p₆₄ = (11z² − r2)·c4. These polynomials are proportional to rˡ times the real spherical harmonics with the corresponding indices l, m.
-/

open Real

namespace FourthAndSixthOrderCubicHarmonics

/-- The fourth-order cubic harmonic f4 equals (p₄₀ + 5p₄₄)/20, with the fourfold axis z as polar axis. -/
theorem cubic_harmonic_four_about_fourfold_axis (x y z c4 Sq r2 f4 : ℝ) (ec4 : c4 = x ^ 4 - 6 * x ^ 2 * y ^ 2 + y ^ 4)
    (eSq : Sq = x ^ 4 + y ^ 4 + z ^ 4) (er2 : r2 = x ^ 2 + y ^ 2 + z ^ 2)
    (ef4 : f4 = Sq - 3 / 5 * r2 ^ 2) :
    f4 = (35 * z ^ 4 - 30 * z ^ 2 * r2 + 3 * r2 ^ 2 + 5 * c4) / 20 := by
  subst ef4 er2 eSq ec4
  ring

/-- The sixth-order cubic harmonic f6 equals (p₆₀ − 21p₆₄)/1848, with the fourfold axis z as polar axis. -/
theorem cubic_harmonic_six_about_fourfold_axis (x y z c4 Sq Tq r2 f6 : ℝ) (ec4 : c4 = x ^ 4 - 6 * x ^ 2 * y ^ 2 + y ^ 4)
    (eSq : Sq = x ^ 4 + y ^ 4 + z ^ 4) (eTq : Tq = x ^ 2 * y ^ 2 * z ^ 2)
    (er2 : r2 = x ^ 2 + y ^ 2 + z ^ 2) (ef6 : f6 = Tq + r2 * Sq / 22 - 17 / 462 * r2 ^ 3) :
    f6 = (231 * z ^ 6 - 315 * z ^ 4 * r2 + 105 * z ^ 2 * r2 ^ 2 - 5 * r2 ^ 3 - 21 * (11 * z ^ 2 - r2) * c4) / 1848 := by
  subst ef6 er2 eTq eSq ec4
  ring

end FourthAndSixthOrderCubicHarmonics
